import Mathlib

/-!
# Square-root isotherm for dissociative adsorption of a diatomic gas

An ideal diatomic gas A₂ at pressure p is in equilibrium with a surface of identical sites, each holding at most one atom A. Adsorption splits a molecule and puts its atoms on two neighbouring vacant sites; desorption is the reverse step. The adsorbed atoms do not interact, and the occupations of different sites are uncorrelated. The temperature is fixed.

The symbol x is the reduced pressure Kp, where K = k_a/k_d is the ratio of the rate constants of adsorption and desorption; x is positive. The symbol thR is the coverage, the fraction of sites that are filled, given by the isotherm thR = √x/(1 + √x). The vacant fraction is 1 − thR.
-/

open Real

namespace SquareRootIsothermForDissociativeAdsorption

/-- The coverage given by the square-root isotherm satisfies the balance of adsorption and desorption on pairs of neighbouring sites: the reduced pressure times the square of the vacant fraction equals the square of the coverage. -/
theorem coverage_satisfies_pair_rate_balance (x thR : ℝ) (hx : 0 < x) (ethR : thR = √x / (1 + √x)) :
    x * (1 - thR) ^ 2 = thR ^ 2 := by
  subst ethR
  field_simp
  rw [Real.sq_sqrt (by positivity)]
  ring

/-- The slope of the square-root isotherm against the logarithm of the reduced pressure, written as x times the derivative of the coverage with respect to x, is half the product of the filled and vacant fractions. -/
theorem isotherm_log_slope_eq_half_filled_mul_vacant (x thR : ℝ) (hx : 0 < x) (ethR : thR = √x / (1 + √x)) :
    x * deriv (fun x ↦ √x / (1 + √x)) x = thR * (1 - thR) / 2 := by
  subst ethR
  have hder : HasDerivAt (fun x ↦ √x / (1 + √x)) _ x :=
    ((hasDerivAt_id' _).sqrt (by positivity)).fun_div (((hasDerivAt_id' _).sqrt (by positivity)).const_add 1) (by positivity)
  rw [hder.deriv]
  grind

end SquareRootIsothermForDissociativeAdsorption
